import Mathlib

/-!
# Electronic friction of an adsorbate level in the Anderson model

An adsorbate orbital couples to a metal's flat, wide band at zero temperature. Its energy relative to the Fermi level is xs, its half-width D, its on-site repulsion Us; hb is ħ. A coordinate z moves the level with slope g = d(xs)/dz. The electronic friction η is taken as η/g² = (ħ/π)Σ(dδ/dxs)², summed over both spins, each phase shift δ being π times that spin's occupation.

Without repulsion, δ = π/2−arctan(xs/D), and the Fermi-level spectral density per spin is ρ = D/(π(xs²+D²)).

For total occupation n and moment m = n↑−n↓, x = −dn/dxs is the charge susceptibility and y = |dm/dxs|. A singlet has m = 0 and η/g² = (πħ/2)x². In the Kondo regime (−xs ≫ D, xs+Us ≫ D), the susceptibility to first order in D is taken as (D/π)(1/xs²+1/(xs+Us)²).
-/

open Real

namespace ElectronicFrictionOfAnAdsorbateLevel

/-- Without repulsion, the phase-shift expression for η/g², 2(ħ/π)(dδ/dxs)² with δ = π/2 − arctan(xs/D), equals 2πħρ². -/
theorem phase_shift_friction_eq_spectral_density_friction (D hb xs : ℝ) (hD : 0 < D) (hhb : 0 < hb) (hne : π * (xs ^ 2 + D ^ 2) ≠ 0) :
    2 * (hb / π) * (deriv (fun xs ↦ π / 2 - arctan (xs / D)) xs) ^ 2 = 2 * π * hb * (D / (π * (xs ^ 2 + D ^ 2))) ^ 2 := by
  have hder : HasDerivAt (fun xs ↦ π / 2 - arctan (xs / D)) _ xs :=
    ((hasDerivAt_id' _).div_const D).arctan.const_sub (π / 2)
  rw [hder.deriv]
  field_simp
  ring

/-- On resonance, xs = 0, the friction without repulsion, η/g² = 2πħρ², equals 2ħ/(πD²). -/
theorem noninteracting_friction_on_resonance (D hb : ℝ) (hD : 0 < D) (hhb : 0 < hb) (hne : π * (0 ^ 2 + D ^ 2) ≠ 0) :
    2 * π * hb * (D / (π * (0 ^ 2 + D ^ 2))) ^ 2 = 2 * hb / (π * D ^ 2) := by
  field_simp
  ring

/-- For positive x and y, ħ/π times the sum of the squared phase-shift slopes of the two spins, (π(x + y)/2)² and (π(x − y)/2)², equals (πħ/2)(x² + y²), a charge term plus a spin term. -/
theorem friction_splits_into_charge_and_spin_terms (x y hb : ℝ) (hx : 0 < x) (hy : 0 < y) (hhb : 0 < hb) :
    hb / π * ((π * (x + y) / 2) ^ 2 + (π * (x - y) / 2) ^ 2) = π * hb / 2 * (x ^ 2 + y ^ 2) := by
  field_simp
  ring

/-- At half filling, xs = −Us/2, the singlet friction evaluated with the first-order Kondo-regime susceptibility, divided by the on-resonance friction without repulsion, equals (2D/Us)⁴. -/
theorem kondo_friction_ratio_at_half_filling (D Us hb : ℝ) (hD : 0 < D) (hUs : 0 < Us) (hhb : 0 < hb) (hne : ((-Us) / 2) ^ 2 ≠ 0)
    (hne1 : ((-Us) / 2 + Us) ^ 2 ≠ 0) :
    π * hb / 2 * (D / π * (1 / ((-Us) / 2) ^ 2 + 1 / ((-Us) / 2 + Us) ^ 2)) ^ 2 / (2 * hb / (π * D ^ 2)) = (2 * D / Us) ^ 4 := by
  field_simp
  ring

end ElectronicFrictionOfAnAdsorbateLevel
